import Mathlib

/-!
# Equal screening and head-on collision of two atoms

An arsenic ion meets a silicon atom. Both are modelled as neutral atoms with rigid, spherical electron clouds, and the potential of each falls off with the distance r from its nucleus as exp(−k r)/r, where k is the inverse screening length. If both atoms have the same inverse screening length a, their electrostatic interaction energy at the separation x of the nuclei is the Coulomb energy of the bare nuclei times the screening factor (1 − a x/2) exp(−a x).

In the head-on collision, the ion of mass m1 arrives with speed s, and the atom of mass m2 is initially free and at rest. At the smallest separation both move with the common velocity m1 s/(m1 + m2), which follows from conservation of momentum. The motion is non-relativistic.
-/

open Real

namespace EqualScreeningAndHeadOnCollision

/-- The derivative of a² exp(−a x) with respect to the inverse screening length a, divided by 2a, equals the screening factor (1 − a x/2) exp(−a x). -/
theorem deriv_div_two_mul_eq_equal_screening_factor (x a : ℝ) (hx : 0 < x) (ha : 0 < a) :
    deriv (fun a ↦ a ^ 2 * exp ((-a) * x)) a / (2 * a) = (1 - a * x / 2) * exp ((-a) * x) := by
  have hder : HasDerivAt (fun a ↦ a ^ 2 * exp ((-a) * x)) _ a :=
    ((hasDerivAt_id' _).fun_pow 2).fun_mul ((hasDerivAt_id' _).fun_neg.mul_const x).exp
  rw [hder.deriv]
  field_simp
  ring

/-- The initial kinetic energy of the ion, less the kinetic energy of both atoms moving at the common velocity, is the fraction m2/(m1 + m2) of the initial kinetic energy. -/
theorem kinetic_energy_sub_common_motion_eq_mass_fraction_mul (m1 m2 s : ℝ) (hm1 : 0 < m1) (hm2 : 0 < m2) (hs : 0 < s) :
    m1 * s ^ 2 / 2 - (m1 + m2) * (m1 * s / (m1 + m2)) ^ 2 / 2 = m2 / (m1 + m2) * m1 * s ^ 2 / 2 := by
  field_simp
  ring

end EqualScreeningAndHeadOnCollision
